import Mathlib

/-!
# Wall loss in a diffusion-limited SiGe recess between Si nanosheets

A SiGe layer between two Si sheets is etched back from the slot mouth. Reactant diffuses to the SiGe front with constant diffusivity D and is consumed there at the rate k_s·c per unit area, where c is the local concentration. The profile is quasi-steady, and the walls are etched but consume no reactant. Slot widening is neglected except where H and Y appear.

x is the distance from the mouth, sp the front position, and ell = D/k_s. prof is the concentration at x divided by that at the mouth. tau is the initial front speed times the etch time, and p = 1/ell. sel is the ratio of SiGe to Si recession speeds at equal concentration, H the original slot height, and Y the thickness lost by each wall. Scaled wall loss means sel times this thickness.
-/

open Real

namespace WallLossInADiffusionLimited

/-- For the linear concentration profile 1 - x/(sp + ell), minus ell times the gradient at the front equals the relative concentration there. This is the balance between diffusive supply and consumption at the front. -/
theorem diffusive_supply_matches_reaction_at_front (sp ell : ℝ) (hsp : 0 < sp) (hell : 0 < ell) :
    (-ell) * deriv (fun x ↦ 1 - x / (sp + ell)) sp = 1 - sp / (sp + ell) := by
  have hder : HasDerivAt (fun x ↦ 1 - x / (sp + ell)) _ sp :=
    ((hasDerivAt_id' _).div_const (sp + ell)).const_sub 1
  rw [hder.deriv]
  field_simp
  ring

/-- Multiplying the relative concentration prof by 1 + sp/ell, the ratio of mouth to front concentration, gives 1 + (sp - x)/ell. This is the concentration at x relative to that at the front. -/
theorem concentration_relative_to_front (x sp ell prof : ℝ) (hx : 0 < x) (hsp : 0 < sp) (hell : 0 < ell)
    (eprof : prof = 1 - x / (sp + ell)) :
    (1 + sp / ell) * prof = 1 + (sp - x) / ell := by
  subst eprof
  field_simp
  ring

/-- With x and tau fixed, the derivative of the scaled wall loss tau - x·√(1 + 2·tau·p) + x²·p/2 with respect to p is x·(x/2 - tau/√(1 + 2·tau·p)). -/
theorem deriv_scaled_wall_loss_at_fixed_time (x tau p : ℝ) (hx : 0 < x) (htau : 0 < tau) (hp : 0 < p) :
    deriv (fun p ↦ tau - x * √(1 + 2 * tau * p) + x ^ 2 * p / 2) p = x * (x / 2 - tau / √(1 + 2 * tau * p)) := by
  have hder : HasDerivAt (fun p ↦ tau - x * √(1 + 2 * tau * p) + x ^ 2 * p / 2) _ p :=
    ((((((hasDerivAt_id' _).const_mul (2 * tau)).const_add 1).sqrt (by positivity)).const_mul x).const_sub tau).fun_add (((hasDerivAt_id' _).const_mul (x ^ 2)).div_const 2)
  rw [hder.deriv]
  ring

/-- In a widening slot, half the squared slope of the scaled wall loss is (1 + (sel·H/ell)·log(1 + 2Y/H))/2. Its derivative with respect to the wall loss Y is sel/(ell·(1 + 2Y/H)). -/
theorem deriv_half_squared_scaled_slope_in_widening_slot (ell sel H Y : ℝ) (hell : 0 < ell) (hsel : 0 < sel) (hH : 0 < H) (hY : 0 < Y) :
    deriv (fun Y ↦ (1 + sel * H / ell * log (1 + 2 * Y / H)) / 2) Y = sel / (ell * (1 + 2 * Y / H)) := by
  have hder : HasDerivAt (fun Y ↦ (1 + sel * H / ell * log (1 + 2 * Y / H)) / 2) _ Y :=
    (((((((hasDerivAt_id' _).const_mul 2).div_const H).const_add 1).log (by positivity)).const_mul (sel * H / ell)).const_add 1).div_const 2
  rw [hder.deriv]
  field_simp

end WallLossInADiffusionLimited
